import Mathlib

/-!
# Pendry's R factor in low-energy electron diffraction: peak width, intensity zeros and coupled parameters

Pendry's R factor compares experimental and theoretical diffraction intensities I(E) through Y = L/(1 + w²L²), where L = (dI/dE)/I and w is the constant magnitude of the inner potential's imaginary part. An isolated peak is modelled by I ∝ 1/(ε² + w²), with ε the energy offset from its centre. Near an intensity zero, I ∝ en², where en is the energy offset from the zero; Lzero is the corresponding L.

Two parameters are fitted: the first interlayer spacing and a rigid energy shift. If the theoretical Y is linear in them and R's normalising denominator is constant, then R − Rmin = b11·p² + 2·b12·p·q + b22·q². Here p and q are the dimensionless deviations of spacing and shift from their best-fit values, and b11, b12, b22 are the entries of this quadratic form's symmetric matrix, with b11 and b22 positive.
-/

open Real

namespace PendrySRFactorInLow

/-- At the energy offset ε = w, the model peak 1/(ε² + w²) has half the value it has at its centre. -/
theorem peak_intensity_half_maximum_at_offset_w (w : ℝ) (hw : 0 < w) (hne : 0 ^ 2 + w ^ 2 ≠ 0) :
    1 / (w ^ 2 + w ^ 2) = 1 / (0 ^ 2 + w ^ 2) / 2 := by
  ring

/-- For the intensity I = en² at a positive offset en from its zero, Pendry's function Y equals 2·en/(en² + 4w²). -/
theorem y_function_near_intensity_zero (w en Lzero : ℝ) (hw : 0 < w) (hen : 0 < en) (hne : 1 + w ^ 2 * Lzero ^ 2 ≠ 0)
    (eLzero : Lzero = deriv (fun en ↦ en ^ 2) en / en ^ 2) :
    Lzero / (1 + w ^ 2 * Lzero ^ 2) = 2 * en / (en ^ 2 + 4 * w ^ 2) := by
  subst eLzero
  have hder : HasDerivAt (fun en ↦ en ^ 2) _ en :=
    (hasDerivAt_id' _).fun_pow 2
  rw [hder.deriv]
  field_simp
  ring

/-- At a fixed spacing deviation p, the derivative of the quadratic form R − Rmin with respect to the shift deviation q vanishes at q = −b12·p/b22. -/
theorem r_factor_stationary_at_readjusted_shift (p b12 b11 b22 : ℝ) (hb11 : 0 < b11) (hb22 : 0 < b22) :
    deriv (fun q ↦ b11 * p ^ 2 + 2 * b12 * p * q + b22 * q ^ 2) ((-b12) * p / b22) = 0 := by
  have hder : HasDerivAt (fun q ↦ b11 * p ^ 2 + 2 * b12 * p * q + b22 * q ^ 2) _ ((-b12) * p / b22) :=
    (((hasDerivAt_id' _).const_mul (2 * b12 * p)).const_add (b11 * p ^ 2)).fun_add (((hasDerivAt_id' _).fun_pow 2).const_mul b22)
  rw [hder.deriv]
  grind

/-- With the shift deviation set to q = −b12·p/b22, the quadratic form R − Rmin equals (b11 − b12²/b22)·p². -/
theorem r_factor_excess_at_readjusted_shift (p b12 b11 b22 : ℝ) (hb11 : 0 < b11) (hb22 : 0 < b22) :
    b11 * p ^ 2 + 2 * b12 * p * ((-b12) * p / b22) + b22 * ((-b12) * p / b22) ^ 2 = (b11 - b12 ^ 2 / b22) * p ^ 2 := by
  field_simp
  ring

end PendrySRFactorInLow
